import Mathlib

/-!
# Trap occupancy and sampling errors of interface-trap parameters inferred from threshold variances

In N transistors with equal trap-free thresholds, interface traps are Poisson-distributed with constant density D per area and energy, extending many kT on both sides of the Fermi level. They fill independently, each charge shifting the threshold equally; records are long and noiseless. x is the trap energy above the Fermi level in units of kT, f the mean occupancy, g the occupancy variance. lm is the mean trap number per device per kT; ep = E/kT, with E the trap band's depth below the Fermi level.

D, E and the gate capacitance per area C are inferred from the mean M and variance Q of the devices' temporal threshold variances and the variance S of their time-averaged thresholds. The relative sampling errors rM, rQ, rS have these leading-order moments, taken as given:
N⟨rM²⟩ = 1/(6·lm),
N⟨rQ²⟩ = 2+9/(35·lm),
N⟨rS²⟩ = 2+(ep−11/6)/(lm·(ep−1)²),
N⟨rM·rQ⟩ = 1/(5·lm),
N⟨rM·rS⟩ = 1/(3·lm·(ep−1)).
-/

open Real

namespace TrapOccupancyAndSamplingErrorsOf

/-- The derivative of the Fermi occupancy f = 1/(1 + eˣ) with respect to the reduced trap energy x is −g, where g = f(1 − f) is the occupancy variance. -/
theorem occupancy_deriv_eq_neg_variance (x f g : ℝ) (ef : f = 1 / (1 + exp x)) (eg : g = f * (1 - f)) :
    deriv (fun x ↦ 1 / (1 + exp x)) x = -g := by
  subst eg ef
  have hder : HasDerivAt (fun x ↦ 1 / (1 + exp x)) _ x :=
    (hasDerivAt_const _ 1).fun_div ((hasDerivAt_id' _).exp.const_add 1) (by positivity)
  rw [hder.deriv]
  field_simp
  ring

/-- The function −ln(1 + e⁻ˣ) has the Fermi occupancy f as its derivative with respect to x. -/
theorem occupancy_antiderivative (x f : ℝ) (ef : f = 1 / (1 + exp x)) :
    deriv (fun x ↦ -log (1 + exp (-x))) x = f := by
  subst ef
  have hder : HasDerivAt (fun x ↦ -log (1 + exp (-x))) _ x :=
    (((hasDerivAt_id' _).fun_neg.exp.const_add 1).log (by positivity)).fun_neg
  rw [hder.deriv]
  simp only [Real.exp_add, Real.exp_sub, Real.exp_neg]
  field_simp
  ring

/-- The mean occupancy f and the occupancy variance g satisfy f⁴ = f³ − f²g. -/
theorem occupancy_fourth_power_reduction (x f g : ℝ) (ef : f = 1 / (1 + exp x)) (eg : g = f * (1 - f)) :
    f ^ 4 = f ^ 3 - f ^ 2 * g := by
  subst eg ef
  ring

/-- With the given moments, the combination N(4⟨rM²⟩ − 4⟨rM·rQ⟩ + ⟨rQ²⟩) equals 2 + 13/(105·lm). It is N times the mean square of 2rM − rQ, the linearized relative error of the trap density D. -/
theorem trap_density_error_terms_sum (lm : ℝ) (hlm : 0 < lm) :
    4 / (6 * lm) - 4 / (5 * lm) + 2 + 9 / (35 * lm) = 2 + 13 / (105 * lm) := by
  ring

/-- With the given moments, the combination N(⟨rM²⟩ − 2⟨rM·rQ⟩ + ⟨rQ²⟩)/4 equals 1/2 + 1/(168·lm). It is N times the mean square of (rM − rQ)/2, the linearized relative error of the gate capacitance per area C. -/
theorem gate_capacitance_error_terms_sum (lm : ℝ) (hlm : 0 < lm) :
    (1 / (6 * lm) - 2 / (5 * lm) + 2 + 9 / (35 * lm)) / 4 = 1 / 2 + 1 / (168 * lm) := by
  ring

/-- With the given moments and ep ≠ 1, the combination N(⟨rS²⟩ + ⟨rM²⟩ − 2⟨rM·rS⟩) equals 2 + 1/(6·lm) + (2·ep − 7)/(6·lm·(ep − 1)²). It is N times the mean square of rS − rM, the linearized relative error of E − kT. -/
theorem filled_energy_range_error_terms_sum (lm ep : ℝ) (hlm : 0 < lm) (hep : 0 < ep) (hne : lm * (ep - 1) ^ 2 ≠ 0)
    (hne1 : 3 * lm * (ep - 1) ≠ 0) (hne2 : 6 * lm * (ep - 1) ^ 2 ≠ 0) :
    2 + (ep - 11 / 6) / (lm * (ep - 1) ^ 2) + 1 / (6 * lm) - 2 / (3 * lm * (ep - 1)) = 2 + 1 / (6 * lm) + (2 * ep - 7) / (6 * lm * (ep - 1) ^ 2) := by
  grind

end TrapOccupancyAndSamplingErrorsOf
